import Mathlib

/-!
# Self-trapping of a carrier: lattice relaxation and energy scaling

An electron or hole in a continuum deforms a static, classical, harmonic lattice to which it couples linearly. At a point with carrier probability density n, the local strain th has the elastic energy density kk·th²/2 and the coupling energy density −dd·n·th, where kk is the stiffness and dd the deformation potential.

With the lattice relaxed, the carrier's wavefunction is stretched at fixed shape and norm, and r is its length scale. In d dimensions the kinetic energy is t/r², the short-range coupling contributes −v/r^d, and the long-range coupling, through a 1/distance potential, contributes −w/r. The coefficients t, v and w do not depend on r. The last two contributions include the elastic or polarisation energy of the lattice. Energies are measured from a carrier at the band edge in an undistorted lattice.
-/

open Real

namespace SelfTrappingOfACarrierLattice

/-- The sum of the elastic and coupling energy densities has zero derivative with respect to the strain th at th = dd·n/kk. -/
theorem strain_energy_density_stationary (kk dd n : ℝ) (hkk : 0 < kk) (hdd : 0 < dd) (hn : 0 < n) :
    deriv (fun th ↦ kk * th ^ 2 / 2 - dd * n * th) (dd * n / kk) = 0 := by
  have hder : HasDerivAt (fun th ↦ kk * th ^ 2 / 2 - dd * n * th) _ (dd * n / kk) :=
    ((((hasDerivAt_id' _).fun_pow 2).const_mul kk).div_const 2).fun_sub ((hasDerivAt_id' _).const_mul (dd * n))
  rw [hder.deriv]
  grind

/-- At the strain dd·n/kk, the elastic and coupling energy densities add up to −dd²·n²/(2·kk). -/
theorem energy_density_at_stationary_strain (kk dd n : ℝ) (hkk : 0 < kk) (hdd : 0 < dd) (hn : 0 < n) :
    kk * (dd * n / kk) ^ 2 / 2 - dd * n * (dd * n / kk) = (-dd ^ 2) * n ^ 2 / (2 * kk) := by
  field_simp
  ring

/-- In one dimension with short-range coupling alone, the derivative of the energy with respect to the size r is zero at r = 2t/v. -/
theorem energy_stationary_short_range_one_dim (t v : ℝ) (ht : 0 < t) (hv : 0 < v) :
    deriv (fun r ↦ t / r ^ 2 - v / r) (2 * t / v) = 0 := by
  have hder : HasDerivAt (fun r ↦ t / r ^ 2 - v / r) _ (2 * t / v) :=
    ((hasDerivAt_const _ t).fun_div ((hasDerivAt_id' _).fun_pow 2) (by positivity)).fun_sub ((hasDerivAt_const _ v).fun_div (hasDerivAt_id' _) (by positivity))
  rw [hder.deriv]
  grind

/-- In one dimension with short-range coupling alone, the energy at the size 2t/v is −v²/(4t). -/
theorem energy_at_stationary_size_one_dim (t v : ℝ) (ht : 0 < t) (hv : 0 < v) :
    t / (2 * t / v) ^ 2 - v / (2 * t / v) = (-v ^ 2) / (4 * t) := by
  field_simp
  ring

/-- In three dimensions with short-range coupling alone, the derivative of the energy with respect to the size r is zero at r = 3v/(2t). -/
theorem energy_stationary_short_range_three_dim (t v : ℝ) (ht : 0 < t) (hv : 0 < v) :
    deriv (fun r ↦ t / r ^ 2 - v / r ^ 3) (3 * v / (2 * t)) = 0 := by
  have hder : HasDerivAt (fun r ↦ t / r ^ 2 - v / r ^ 3) _ (3 * v / (2 * t)) :=
    ((hasDerivAt_const _ t).fun_div ((hasDerivAt_id' _).fun_pow 2) (by positivity)).fun_sub ((hasDerivAt_const _ v).fun_div ((hasDerivAt_id' _).fun_pow 3) (by positivity))
  rw [hder.deriv]
  grind

/-- In three dimensions with short-range coupling alone, the energy at the size 3v/(2t) is 4t³/(27v²). -/
theorem energy_at_stationary_size_three_dim (t v : ℝ) (ht : 0 < t) (hv : 0 < v) :
    t / (3 * v / (2 * t)) ^ 2 - v / (3 * v / (2 * t)) ^ 3 = 4 * t ^ 3 / (27 * v ^ 2) := by
  field_simp
  ring

/-- In three dimensions with both couplings, the derivative of the energy with respect to the size r, multiplied by r⁴, equals the quadratic w·r² − 2t·r + 3v. -/
theorem energy_derivative_both_couplings_three_dim (r t v w : ℝ) (hr : 0 < r) (ht : 0 < t) (hv : 0 < v) (hw : 0 < w) :
    r ^ 4 * deriv (fun r ↦ t / r ^ 2 - v / r ^ 3 - w / r) r = w * r ^ 2 - 2 * t * r + 3 * v := by
  have hder : HasDerivAt (fun r ↦ t / r ^ 2 - v / r ^ 3 - w / r) _ r :=
    (((hasDerivAt_const _ t).fun_div ((hasDerivAt_id' _).fun_pow 2) (by positivity)).fun_sub ((hasDerivAt_const _ v).fun_div ((hasDerivAt_id' _).fun_pow 3) (by positivity))).fun_sub ((hasDerivAt_const _ w).fun_div (hasDerivAt_id' _) (by positivity))
  rw [hder.deriv]
  field_simp
  ring

end SelfTrappingOfACarrierLattice
